import Mathlib

/-!
# Electron–phonon temperature difference in a heated metal film: boundary conditions

A metal film fills 0 < x < d between a dielectric at x = 0 and an insulated outer face at x = d. In the steady state, a power q per area is fed to the electrons, passes to the phonons and leaves through the interface as phonon heat flux. The electron temperature Te is taken as uniform, while the phonon temperature Tp depends on x. The phonons have the constant thermal conductivity kp, and the electrons give them the power g·(Te − Tp) per volume, with constant g. The length √(kp/g) is written l here. The function of x being differentiated is the temperature difference Te − Tp = (q·l/kp)·cosh((d − x)/l)/sinh(d/l). Since Te is uniform, the phonon heat flux towards the dielectric is −kp times the x-derivative of this difference.
-/

open Real

namespace ElectronPhononTemperatureDifferenceInA

/-- For the stated profile of Te − Tp, the phonon heat flux towards the dielectric at the interface x = 0 equals q, the power per area fed to the electrons. -/
theorem phonon_flux_at_interface_eq_heating_power (d q kp g : ℝ) (hd : 0 < d) (hq : 0 < q) (hkp : 0 < kp) (hg : 0 < g) :
    (-kp) * deriv (fun x ↦ q * √(kp / g) / kp * cosh ((d - x) / √(kp / g)) / sinh (d / √(kp / g))) 0 = q := by
  have hder : HasDerivAt (fun x ↦ q * √(kp / g) / kp * cosh ((d - x) / √(kp / g)) / sinh (d / √(kp / g))) _ 0 :=
    ((((hasDerivAt_id' _).const_sub d).div_const (√(kp / g))).cosh.const_mul (q * √(kp / g) / kp)).div_const (sinh (d / √(kp / g)))
  rw [hder.deriv]
  field_simp
  ring

/-- The stated profile of Te − Tp has zero slope at the insulated outer face x = d. -/
theorem temperature_difference_slope_zero_at_outer_face (d q kp g : ℝ) (hd : 0 < d) (hq : 0 < q) (hkp : 0 < kp) (hg : 0 < g) :
    deriv (fun x ↦ q * √(kp / g) / kp * cosh ((d - x) / √(kp / g)) / sinh (d / √(kp / g))) d = 0 := by
  have hder : HasDerivAt (fun x ↦ q * √(kp / g) / kp * cosh ((d - x) / √(kp / g)) / sinh (d / √(kp / g))) _ d :=
    ((((hasDerivAt_id' _).const_sub d).div_const (√(kp / g))).cosh.const_mul (q * √(kp / g) / kp)).div_const (sinh (d / √(kp / g)))
  rw [hder.deriv]
  norm_num

end ElectronPhononTemperatureDifferenceInA
